import Mathlib

/-!
# SPL and ISI interpolation formulas for the exchange-correlation energy

The Seidl–Perdew–Levy (SPL) and interaction-strength interpolation (ISI) formulas model the exchange-correlation energy Exc = E(1), where E depends on the coupling constant λ (lam). The premises are E = λW₀+½λ²W₀′+… for λ→0 and E = λW∞+2W∞′√λ+… for λ→∞. The quantities x = −2W₀′, y = W∞′ and z = W₀−W∞ are positive, and cS = x/(2z).

G = Exc−W∞ is obtained by integrating w = dE/dλ−W∞ over 0≤λ≤1, or by minimising K(w)+w, where w is the shifted electron repulsion and K its kinetic-energy cost.

SPL assumes the integrand wS = z/√(1+2·cS·λ) or the cost KS = (z−w)²/(2·cS·w); its G is GS.

ISI assumes the integrand XI/(√(1+YI·λ)+ZI) or the cost y²(1/w−1/z)+BI·ln(z/w)+(y²/z²−pp/z)(z−w). Here XI = xy²/z², YI = x²y²/z⁴, ZI = xy²/z³−1, pp = 2z²/x and BI = pp−2y²/z.

Dl is the σg–σu orbital gap in a model of stretched H₂, where x = 2z²/Dl; k is a scale factor.
-/

open Real

namespace SplAndIsiInterpolationFormulasFor

/-- The SPL integrand equals z at λ = 0. -/
theorem spl_integrand_at_zero_coupling (x z : ℝ) (hx : 0 < x) (hz : 0 < z) (hne : √(1 + 2 * (x / (2 * z)) * 0) ≠ 0) :
    z / √(1 + 2 * (x / (2 * z)) * 0) = z := by
  norm_num

/-- The derivative of the SPL integrand with respect to λ equals −x/2 at λ = 0. -/
theorem spl_integrand_slope_at_zero_coupling (x z : ℝ) (hx : 0 < x) (hz : 0 < z) (hne : √(1 + 2 * (x / (2 * z)) * 0) ≠ 0) :
    deriv (fun lam ↦ z / √(1 + 2 * (x / (2 * z)) * lam)) 0 = (-x) / 2 := by
  have hder : HasDerivAt (fun lam ↦ z / √(1 + 2 * (x / (2 * z)) * lam)) _ 0 :=
    (hasDerivAt_const _ z).fun_div ((((hasDerivAt_id' _).const_mul (2 * (x / (2 * z)))).const_add 1).sqrt (by positivity)) (by positivity)
  rw [hder.deriv]
  grind

/-- For λ > 0, the derivative of (z/cS)√(1 + 2·cS·λ) with respect to λ is the SPL integrand wS. -/
theorem spl_integrand_antiderivative (x z lam cS wS : ℝ) (hx : 0 < x) (hz : 0 < z) (hlam : 0 < lam) (ecS : cS = x / (2 * z))
    (ewS : wS = z / √(1 + 2 * cS * lam)) :
    deriv (fun lam ↦ z / (x / (2 * z)) * √(1 + 2 * (x / (2 * z)) * lam)) lam = wS := by
  subst ewS ecS
  have hder : HasDerivAt (fun lam ↦ z / (x / (2 * z)) * √(1 + 2 * (x / (2 * z)) * lam)) _ lam :=
    ((((hasDerivAt_id' _).const_mul (2 * (x / (2 * z)))).const_add 1).sqrt (by positivity)).const_mul (z / (x / (2 * z)))
  rw [hder.deriv]
  field_simp

/-- The ISI integrand equals z at λ = 0. -/
theorem isi_integrand_at_zero_coupling (x y z : ℝ) (hx : 0 < x) (hy : 0 < y) (hz : 0 < z)
    (hne : √(1 + x ^ 2 * y ^ 2 / z ^ 4 * 0) + (x * y ^ 2 / z ^ 3 - 1) ≠ 0) :
    x * y ^ 2 / z ^ 2 / (√(1 + x ^ 2 * y ^ 2 / z ^ 4 * 0) + (x * y ^ 2 / z ^ 3 - 1)) = z := by
  grind

/-- The derivative of the ISI integrand with respect to λ equals −x/2 at λ = 0. -/
theorem isi_integrand_slope_at_zero_coupling (x y z : ℝ) (hx : 0 < x) (hy : 0 < y) (hz : 0 < z)
    (hne : √(1 + x ^ 2 * y ^ 2 / z ^ 4 * 0) + (x * y ^ 2 / z ^ 3 - 1) ≠ 0) :
    deriv (fun lam ↦ x * y ^ 2 / z ^ 2 / (√(1 + x ^ 2 * y ^ 2 / z ^ 4 * lam) + (x * y ^ 2 / z ^ 3 - 1))) 0 = (-x) / 2 := by
  have hder : HasDerivAt (fun lam ↦ x * y ^ 2 / z ^ 2 / (√(1 + x ^ 2 * y ^ 2 / z ^ 4 * lam) + (x * y ^ 2 / z ^ 3 - 1))) _ 0 :=
    (hasDerivAt_const _ (x * y ^ 2 / z ^ 2)).fun_div (((((hasDerivAt_id' _).const_mul (x ^ 2 * y ^ 2 / z ^ 4)).const_add 1).sqrt (by positivity)).add_const (x * y ^ 2 / z ^ 3 - 1)) (by positivity)
  rw [hder.deriv]
  grind

/-- The combination YI/(2(1 + ZI)) of ISI parameters equals the SPL parameter cS. -/
theorem isi_parameter_ratio_eq_spl_parameter (x y z YI ZI cS : ℝ) (hx : 0 < x) (hy : 0 < y) (hz : 0 < z) (hne : 2 * (1 + ZI) ≠ 0)
    (eYI : YI = x ^ 2 * y ^ 2 / z ^ 4) (eZI : ZI = x * y ^ 2 / z ^ 3 - 1)
    (ecS : cS = x / (2 * z)) :
    YI / (2 * (1 + ZI)) = cS := by
  subst ecS eZI eYI
  field_simp
  ring

/-- For w > 0, the SPL cost plus the shifted repulsion, KS + w, is the sum of the linear term (1 + 2·cS)w/(2·cS), the pole z²/(2·cS·w) and the constant −z/cS. -/
theorem spl_cost_plus_repulsion_expanded (x z w cS KS : ℝ) (hx : 0 < x) (hz : 0 < z) (hw : 0 < w) (ecS : cS = x / (2 * z))
    (eKS : KS = (z - w) ^ 2 / (2 * cS * w)) :
    KS + w = (1 + 2 * cS) * w / (2 * cS) + z ^ 2 / (2 * cS * w) - z / cS := by
  subst eKS ecS
  field_simp
  ring

/-- For w > 0, minus the derivative of the ISI cost with respect to w equals y²t² + pp·t, where t = 1/w − 1/z. -/
theorem isi_cost_negative_slope_quadratic (x y z w pp : ℝ) (hx : 0 < x) (hy : 0 < y) (hz : 0 < z) (hw : 0 < w)
    (epp : pp = 2 * z ^ 2 / x) :
    -deriv (fun w ↦ y ^ 2 * (1 / w - 1 / z) + (2 * z ^ 2 / x - 2 * y ^ 2 / z) * log (z / w) + (y ^ 2 / z ^ 2 - 2 * z ^ 2 / x / z) * (z - w)) w = y ^ 2 * (1 / w - 1 / z) ^ 2 + pp * (1 / w - 1 / z) := by
  subst epp
  have hder : HasDerivAt (fun w ↦ y ^ 2 * (1 / w - 1 / z) + (2 * z ^ 2 / x - 2 * y ^ 2 / z) * log (z / w) + (y ^ 2 / z ^ 2 - 2 * z ^ 2 / x / z) * (z - w)) _ w :=
    (((((hasDerivAt_const _ 1).fun_div (hasDerivAt_id' _) (by positivity)).sub_const (1 / z)).const_mul (y ^ 2)).fun_add ((((hasDerivAt_const _ z).fun_div (hasDerivAt_id' _) (by positivity)).log (by positivity)).const_mul (2 * z ^ 2 / x - 2 * y ^ 2 / z))).fun_add (((hasDerivAt_id' _).const_sub z).const_mul (y ^ 2 / z ^ 2 - 2 * z ^ 2 / x / z))
  rw [hder.deriv]
  field_simp
  ring

/-- The parameter pp of the ISI cost equals 2·XI/YI, formed from the parameters of the ISI integrand. -/
theorem isi_cost_parameter_from_integrand_parameters (x y z XI YI pp : ℝ) (hx : 0 < x) (hy : 0 < y) (hz : 0 < z)
    (eXI : XI = x * y ^ 2 / z ^ 2) (eYI : YI = x ^ 2 * y ^ 2 / z ^ 4)
    (epp : pp = 2 * z ^ 2 / x) :
    pp = 2 * XI / YI := by
  subst epp eYI eXI
  field_simp

/-- The coefficient BI of the logarithm in the ISI cost equals −pp·ZI. -/
theorem isi_cost_log_coefficient_factorises (x y z pp BI ZI : ℝ) (hx : 0 < x) (hy : 0 < y) (hz : 0 < z) (epp : pp = 2 * z ^ 2 / x)
    (eBI : BI = pp - 2 * y ^ 2 / z) (eZI : ZI = x * y ^ 2 / z ^ 3 - 1) :
    BI = (-pp) * ZI := by
  subst eZI eBI epp
  field_simp
  ring

/-- With c = x/(2z) and the H₂ model's value x = 2z²/Dl for a positive gap Dl, the expression z·ln(1 + c)/c, which is the y → 0 form of the ISI value of G, equals Dl·ln(1 + z/Dl). -/
theorem stretched_h2_isi_log_form_in_terms_of_gap (z Dl : ℝ) (hz : 0 < z) (hDl : 0 < Dl) :
    z * log (1 + 2 * z ^ 2 / Dl / (2 * z)) / (2 * z ^ 2 / Dl / (2 * z)) = Dl * log (1 + z / Dl) := by
  field_simp

/-- Multiplying x and z by the same factor k > 0 multiplies the SPL value GS = z(√(1 + 2·cS) − 1)/cS of Exc − W∞ by k. -/
theorem spl_energy_scales_with_common_factor (x z k cS GS : ℝ) (hx : 0 < x) (hz : 0 < z) (hk : 0 < k) (ecS : cS = x / (2 * z))
    (eGS : GS = z * (√(1 + 2 * cS) - 1) / cS) :
    k * z * (√(1 + 2 * (k * x / (2 * (k * z)))) - 1) / (k * x / (2 * (k * z))) = k * GS := by
  subst eGS ecS
  field_simp

end SplAndIsiInterpolationFormulasFor
